import Mathlib

/-!
# Metal screening length and the pinning factor of a Schottky barrier

A Thomas–Fermi metal (x < 0, permittivity em, screening length Lm, charge per area sg) meets a semiconductor across a charge-free layer (thickness dd, permittivity ei). Interface states have constant density Ds per area and energy; depletion charge is neglected. Permittivities are absolute; q is the elementary charge. Linear screening gives the metal's potential φ = −(sg·Lm/em)·exp(x/Lm).

The pinning factor S is the barrier's derivative with respect to the work function W. The barrier is P0−S·M, where P0 is the depth of the states' neutrality level below the conduction band edge, M = P0−(W−χ) the mismatch, and χ the electron affinity. Two metals have pinning factors Sa and Sb; Ms is the first's mismatch, dW the second's work function minus the first's. For nonlinear screening by zero-temperature free electrons, u is q times the potential divided by the bulk Fermi energy.
-/

open Real

namespace MetalScreeningLengthAndThePinning

/-- For a positively charged metal with density of states per volume g = em/(q²·Lm²), the linear-response charge density −q²·g·φ equals (sg/Lm)·exp(x/Lm). -/
theorem charge_density_of_screened_potential (x q Lm em sg : ℝ) (hq : 0 < q) (hLm : 0 < Lm) (hem : 0 < em) (hsg : 0 < sg) :
    (-q ^ 2) * (em / (q ^ 2 * Lm ^ 2)) * ((-sg) * Lm / em * exp (x / Lm)) = sg / Lm * exp (x / Lm) := by
  field_simp

/-- For a positively charged metal, the electric field −dφ/dx of the screened potential equals (sg/em)·exp(x/Lm). -/
theorem field_of_screened_potential (x Lm em sg : ℝ) (hLm : 0 < Lm) (hem : 0 < em) (hsg : 0 < sg) :
    -deriv (fun x ↦ (-sg) * Lm / em * exp (x / Lm)) x = sg / em * exp (x / Lm) := by
  have hder : HasDerivAt (fun x ↦ (-sg) * Lm / em * exp (x / Lm)) _ x :=
    ((hasDerivAt_id' _).div_const Lm).exp.const_mul ((-sg) * Lm / em)
  rw [hder.deriv]
  field_simp

/-- The derivative of the pinning factor S = 1/(1 + q²·Ds·(dd/ei + Lm/em)) with respect to the screening length Lm is −(q²·Ds/em)·S². All parameters are positive, and the others, including em, are held fixed. -/
theorem pinning_factor_deriv_screening_length (q Lm em ei dd Ds : ℝ) (hq : 0 < q) (hLm : 0 < Lm) (hem : 0 < em) (hei : 0 < ei)
    (hdd : 0 < dd) (hDs : 0 < Ds) :
    deriv (fun Lm ↦ 1 / (1 + q ^ 2 * Ds * (dd / ei + Lm / em))) Lm = (-q ^ 2) * Ds / em / (1 + q ^ 2 * Ds * (dd / ei + Lm / em)) ^ 2 := by
  have hder : HasDerivAt (fun Lm ↦ 1 / (1 + q ^ 2 * Ds * (dd / ei + Lm / em))) _ Lm :=
    (hasDerivAt_const _ 1).fun_div (((((hasDerivAt_id' _).div_const em).const_add (dd / ei)).const_mul (q ^ 2 * Ds)).const_add 1) (by positivity)
  rw [hder.deriv]
  ring

/-- The second metal's barrier P0 − Sb·(Ms − dW) minus the first metal's barrier P0 − Sa·Ms equals Sb·dW − (Sb − Sa)·Ms. This is stated for positive P0, Ms, Sa, Sb and dW. -/
theorem barrier_difference_of_two_metals (P0 Ms Sa Sb dW : ℝ) (hP0 : 0 < P0) (hMs : 0 < Ms) (hSa : 0 < Sa) (hSb : 0 < Sb)
    (hdW : 0 < dW) :
    P0 - Sb * (Ms - dW) - (P0 - Sa * Ms) = Sb * dW - (Sb - Sa) * Ms := by
  ring

/-- For u > 0, half the derivative with respect to u of the first-integral expression (4/3)·[(2/5)·((1 + u)^(5/2) − 1) − u] equals (2/3)·[(1 + u)^(3/2) − 1]. The latter is the right side of the nonlinear Thomas–Fermi equation for Lm²·d²u/dx². -/
theorem half_deriv_first_integral_eq_nonlinear_screening_term (u : ℝ) (hu : 0 < u) :
    deriv (fun u ↦ 4 / 3 * (2 / 5 * ((√(1 + u)) ^ 5 - 1) - u)) u / 2 = 2 / 3 * ((√(1 + u)) ^ 3 - 1) := by
  have hder : HasDerivAt (fun u ↦ 4 / 3 * (2 / 5 * ((√(1 + u)) ^ 5 - 1) - u)) _ u :=
    (((((((hasDerivAt_id' _).const_add 1).sqrt (by positivity)).fun_pow 5).sub_const 1).const_mul (2 / 5)).fun_sub (hasDerivAt_id' _)).const_mul (4 / 3)
  rw [hder.deriv]
  field_simp
  ring

end MetalScreeningLengthAndThePinning
